import Mathlib

/-!
# Holes and the surface field at a high-barrier metal–semiconductor contact

A metal contacts an n-type semiconductor in equilibrium, with Boltzmann statistics and fully ionised donors of uniform density N_D. The bulk electron and hole densities are na and pa, so N_D = na − pa. The reduced band bending is u = qψ/kT, where ψ is minus the potential, zero in the bulk. Poisson's equation makes the squared field proportional to G = u + [pa(eᵘ − 1) + na(e⁻ᵘ − 1)]/N_D.

At and beyond inversion (surface hole density p_s ≥ N_D), holes multiply the surface field by approximately √(1 + η), where η = p_s/[N_D(w − 1)] and w is the surface value of u. In the field-rise theorem, s is the fractional rise of the field. In the derivative theorem, s is the reduced band bending at the onset of inversion, so η = exp(w − s)/(w − 1).
-/

open Real

namespace HolesAndTheSurfaceFieldAt

/-- The first integral of Poisson's equation, multiplied by the donor density na − pa, equals (na − pa)(u − 1) plus the local hole density pa·eᵘ and the local electron density na·e⁻ᵘ, minus twice the bulk hole density. -/
theorem poisson_first_integral_regrouped (u na pa : ℝ) (hu : 0 < u) (hna : 0 < na) (hpa : 0 < pa) :
    (na - pa) * u + pa * (exp u - 1) + na * (exp (-u) - 1) = (na - pa) * (u - 1) + pa * exp u + na * exp (-u) - 2 * pa := by
  ring

/-- A fractional rise s of the surface field corresponds to a fractional rise (1 + s)² − 1 = s(2 + s) of its square. -/
theorem squared_field_rise_from_fractional_field_rise (s : ℝ) (hs : 0 < s) :
    (1 + s) ^ 2 - 1 = s * (2 + s) := by
  ring

/-- For η = exp(w − s)/(w − 1) with w ≠ 1 and the onset band bending s fixed, the derivative of log η with respect to the reduced surface band bending w is (w − 2)/(w − 1). -/
theorem log_derivative_of_hole_field_parameter (s w : ℝ) (hs : 0 < s) (hw : 0 < w) (hne : w - 1 ≠ 0) :
    deriv (fun w ↦ log (exp (w - s) / (w - 1))) w = (w - 2) / (w - 1) := by
  have hder : HasDerivAt (fun w ↦ log (exp (w - s) / (w - 1))) _ w :=
    (((hasDerivAt_id' _).sub_const s).exp.fun_div ((hasDerivAt_id' _).sub_const 1) hne).log (by positivity)
  rw [hder.deriv]
  field_simp
  ring

end HolesAndTheSurfaceFieldAt
